import Mathlib

/-!
# Mid-point temperature rise of a heated cylindrical filament between two electrodes

A cylindrical filament (length L, radius a, cross-section A = πa², thermal conductivity k) uniformly dissipates power P into two half-space electrodes of thermal conductivity ke. Conduction is steady, conductivities are constant, the contact discs are isothermal, and all other surfaces are insulated.

Temperatures are rises above ambient: thc at the contacts, target at the mid-point. z is the axial position measured from the mid-plane; xi is the oblate spheroidal coordinate in an electrode, zero on the contact. Rs = 1/(4·a·ke) is one contact's spreading resistance. Rplus and Rminus are the thermal resistances from a slice at z to ambient through the upper and lower electrode; Rhalf is that from the mid-plane through one electrode. Qunit is the heat flow through a contact with flux density 1/√(a² − r²), r being the distance from the axis.
-/

open Real

namespace MidPointTemperatureRiseOfA

/-- The parabolic temperature profile thc + q(L²/4 − z²)/(2k), with power density q = P/(πa²L), takes the value thc at the contact z = L/2. -/
theorem parabolic_profile_equals_contact_rise_at_end (a L k P thc : ℝ) (ha : 0 < a) (hL : 0 < L) (hk : 0 < k) (hP : 0 < P) (hthc : 0 < thc) :
    thc + P / (π * a ^ 2 * L) / (2 * k) * (L ^ 2 / 4 - (L / 2) ^ 2) = thc := by
  ring

/-- At the mid-point z = 0, the parabolic profile exceeds the contact rise thc by PL/(8πa²k). -/
theorem parabolic_profile_midpoint_rise_above_contact (a L k P thc : ℝ) (ha : 0 < a) (hL : 0 < L) (hk : 0 < k) (hP : 0 < P) (hthc : 0 < thc) :
    thc + P / (π * a ^ 2 * L) / (2 * k) * (L ^ 2 / 4 - 0 ^ 2) - thc = P * L / (8 * π * a ^ 2 * k) := by
  field_simp
  ring

/-- For the electrode profile thc·(1 − (2/π)·arctan xi), the derivative with respect to xi, multiplied by 1 + xi², equals the constant −2·thc/π for all xi > 0. -/
theorem electrode_profile_weighted_derivative_is_constant (thc xi : ℝ) (hthc : 0 < thc) (hxi : 0 < xi) :
    (1 + xi ^ 2) * deriv (fun xi ↦ thc * (1 - 2 * arctan xi / π)) xi = (-2) * thc / π := by
  have hder : HasDerivAt (fun xi ↦ thc * (1 - 2 * arctan xi / π)) _ xi :=
    ((((hasDerivAt_id' _).arctan.const_mul 2).div_const π).const_sub 1).const_mul thc
  rw [hder.deriv]
  field_simp

/-- The rise (P/2)/(4·a·ke) of a contact carrying half the power, plus the drop of the parabolic profile from mid-point to contact, equals P·[L/(8πa²k) + 1/(8·a·ke)]. -/
theorem contact_rise_plus_filament_drop_eq_midpoint_rise (a L k ke P target : ℝ) (ha : 0 < a) (hL : 0 < L) (hk : 0 < k) (hke : 0 < ke)
    (hP : 0 < P) (etarget : target = P * (L / (8 * π * a ^ 2 * k) + 1 / (8 * a * ke))) :
    P / 2 / (4 * a * ke) + P / (π * a ^ 2 * L) / (2 * k) * (L ^ 2 / 4 - 0 ^ 2) = target := by
  subst etarget
  field_simp
  ring

/-- The heat flow Qunit, given as the difference of the antiderivative 2πa·(1 − √(1 − (r/a)²)) between the rim r/a = 1 and the centre r/a = 0, equals 2πa. -/
theorem contact_heat_flow_from_antiderivative_limits (a Qunit : ℝ) (ha : 0 < a)
    (eQunit : Qunit = 2 * π * a * (1 - √(1 - 1 ^ 2)) - 2 * π * a * (1 - √(1 - 0 ^ 2))) :
    Qunit = 2 * π * a := by
  subst eQunit
  ring

/-- The resistances from a slice to ambient through the upper and the lower electrode add up to 2·Rhalf, whatever the position z of the slice. -/
theorem slice_path_resistances_sum_to_twice_midplane_resistance (a L k ke z A Rs Rhalf Rminus Rplus : ℝ) (ha : 0 < a) (hL : 0 < L) (hk : 0 < k)
    (hke : 0 < ke) (eA : A = π * a ^ 2) (eRs : Rs = 1 / (4 * a * ke))
    (eRhalf : Rhalf = Rs + L / (2 * k * A)) (eRminus : Rminus = Rs + (L / 2 + z) / (k * A))
    (eRplus : Rplus = Rs + (L / 2 - z) / (k * A)) :
    Rplus + Rminus = 2 * Rhalf := by
  subst eRplus eRminus eRhalf eRs eA
  ring

/-- The resistance Rhalf times the downward share Rplus/(Rplus + Rminus) of a slice's heat equals Rs/2 + (L/2 − z)/(2kA). For a slice above the mid-plane, this product is the mid-plane rise per unit power released in the slice. -/
theorem midplane_response_to_heated_slice (a L k ke z A Rs Rhalf Rminus Rplus : ℝ) (ha : 0 < a) (hL : 0 < L) (hk : 0 < k)
    (hke : 0 < ke) (hne : Rplus + Rminus ≠ 0) (eA : A = π * a ^ 2)
    (eRs : Rs = 1 / (4 * a * ke)) (eRhalf : Rhalf = Rs + L / (2 * k * A))
    (eRminus : Rminus = Rs + (L / 2 + z) / (k * A))
    (eRplus : Rplus = Rs + (L / 2 - z) / (k * A)) :
    Rhalf * Rplus / (Rplus + Rminus) = Rs / 2 + (L / 2 - z) / (2 * k * A) := by
  subst eRplus eRminus eRhalf eRs eA
  grind

/-- In the thermal resistance (mid-point rise per unit power), the ratio of the electrode term 1/(8·a·ke) to the filament term L/(8πa²k) is πak/(L·ke). -/
theorem ratio_of_electrode_term_to_filament_term (a L k ke : ℝ) (ha : 0 < a) (hL : 0 < L) (hk : 0 < k) (hke : 0 < ke) :
    1 / (8 * a * ke) / (L / (8 * π * a ^ 2 * k)) = π * a * k / (L * ke) := by
  field_simp

end MidPointTemperatureRiseOfA
